import Mathlib

/-!
# Bend resistance of a symmetric four-terminal cross

A cross of four equal arms conducts in the linear regime, with spin degeneracy and fourfold symmetry. Per spin, an arm's transmissions are TR into the arm on the right, TL into the arm on the left and TF straight ahead. Their combinations are Ds = TR − TL, Sig = TR + TL + 2·TF and Qs = (TR + TF)² + (TL + TF)².

With leads 1 to 4 numbered counterclockwise and current I entering at lead 1 and leaving at lead 2, the bend resistance is (V₄ − V₃)/I. The formula taken for it is (h/2e²)·(TL·TR − TF²)/((TL + TR)·Qs). Equal turns have TR = TL = t; a shift d from left to right makes them TR = t + d and TL = t − d, with TF unchanged.
-/

open Real

namespace BendResistanceOfASymmetricFour

/-- The squares of Sig and of the difference Ds between right-turn and left-turn transmission add up to 2·Qs. -/
theorem sig_sq_add_turn_difference_sq_eq_two_qs (TR TL TF Ds Qs Sig : ℝ) (hTR : 0 < TR) (hTL : 0 < TL) (hTF : 0 < TF)
    (eDs : Ds = TR - TL) (eQs : Qs = (TR + TF) ^ 2 + (TL + TF) ^ 2)
    (eSig : Sig = TR + TL + 2 * TF) :
    Sig ^ 2 + Ds ^ 2 = 2 * Qs := by
  subst eSig eQs eDs
  ring

/-- Shifting d from the left-turn to the right-turn transmission, starting from equal turns t, changes the bend resistance by −d²/(2(t + TF)((t + TF)² + d²)) in units of h/2e². -/
theorem bend_resistance_change_of_turn_shift (TF t d : ℝ) (hTF : 0 < TF) (ht : 0 < t) (hd : 0 < d)
    (hne : 2 * t * ((t + d + TF) ^ 2 + (t - d + TF) ^ 2) ≠ 0) :
    (t ^ 2 - d ^ 2 - TF ^ 2) / (2 * t * ((t + d + TF) ^ 2 + (t - d + TF) ^ 2)) - (t - TF) / (4 * t * (t + TF)) = (-d ^ 2) / (2 * (t + TF) * ((t + TF) ^ 2 + d ^ 2)) := by
  field_simp
  ring

end BendResistanceOfASymmetricFour
